import Mathlib

/-!
# Terrace widths on a stepped AlGaN surface with alternating steps

A vicinal c-plane AlGaN surface grows by step flow. Its steps, one metal layer high, alternate between types A and B. Terrace 1 runs downhill from A to B, terrace 2 from B to the next A. Every metal atom fills one site at a step bordering the terrace where it lands, and all step pairs are alike.

s is the metal flux in layers per unit time, W the fixed sum of the two terrace widths, and t the time. p and q are the constant fractions of the metal landing on terraces 1 and 2 that feed the step at the terrace's uphill edge. Terrace 1 has width y in general, u initially, sol at time t and ps in steady growth. z is the aluminium fraction of the flux; where z appears, p and q refer to gallium alone, and aluminium divides equally between the two edges.
-/

open Real

namespace TerraceWidthsOnASteppedAlgan

/-- The steady ratio of terrace 1's width to terrace 2's, (2q − 1)/(2p − 1), stays the same when p and q are replaced by 1 − p and 1 − q. -/
theorem steady_width_ratio_unchanged_by_swapping_step_preferences (p q : ℝ) (hp : 0 < p) (hq : 0 < q) (hne : 2 * (1 - p) - 1 ≠ 0) (hne1 : 2 * p - 1 ≠ 0) :
    (2 * (1 - q) - 1) / (2 * (1 - p) - 1) = (2 * q - 1) / (2 * p - 1) := by
  field_simp
  ring

/-- The rate at which terrace 1 widens, the speed of step B minus that of step A, has the derivative −2s(p + q − 1) with respect to the terrace's width y at fixed W. -/
theorem deriv_widening_rate_wrt_terrace_width (y p q s W : ℝ) (hy : 0 < y) (hp : 0 < p) (hq : 0 < q) (hs : 0 < s) (hW : 0 < W) :
    deriv (fun y ↦ s * (q * (W - y) + (1 - p) * y - (p * y + (1 - q) * (W - y)))) y = (-2) * s * (p + q - 1) := by
  have hder : HasDerivAt (fun y ↦ s * (q * (W - y) + (1 - p) * y - (p * y + (1 - q) * (W - y)))) _ y :=
    (((((hasDerivAt_id' _).const_sub W).const_mul q).fun_add ((hasDerivAt_id' _).const_mul (1 - p))).fun_sub (((hasDerivAt_id' _).const_mul p).fun_add (((hasDerivAt_id' _).const_sub W).const_mul (1 - q)))).const_mul s
  rw [hder.deriv]
  ring

/-- If the width of terrace 1 goes from u towards or away from its steady value ps with the deviation proportional to exp(−2s(p + q − 1)t), its time derivative equals the speed of step B minus that of step A. -/
theorem exponential_terrace_width_satisfies_rate_equation (p q s t W u ps sol : ℝ) (hp : 0 < p) (hq : 0 < q) (hs : 0 < s) (ht : 0 < t) (hW : 0 < W)
    (hu : 0 < u) (hne : 2 * (p + q - 1) ≠ 0) (eps : ps = W * (2 * q - 1) / (2 * (p + q - 1)))
    (esol : sol = ps + (u - ps) * exp ((-2) * s * (p + q - 1) * t)) :
    deriv (fun t ↦ W * (2 * q - 1) / (2 * (p + q - 1)) + (u - W * (2 * q - 1) / (2 * (p + q - 1))) * exp ((-2) * s * (p + q - 1) * t)) t = s * (q * (W - sol) + (1 - p) * sol - (p * sol + (1 - q) * (W - sol))) := by
  subst esol eps
  have hder : HasDerivAt (fun t ↦ W * (2 * q - 1) / (2 * (p + q - 1)) + (u - W * (2 * q - 1) / (2 * (p + q - 1))) * exp ((-2) * s * (p + q - 1) * t)) _ t :=
    (((hasDerivAt_id' _).const_mul ((-2) * s * (p + q - 1))).exp.const_mul (u - W * (2 * q - 1) / (2 * (p + q - 1)))).const_add (W * (2 * q - 1) / (2 * (p + q - 1)))
  rw [hder.deriv]
  grind

/-- With equally divided aluminium, twice the fraction of all metal that feeds the uphill step, minus one, is 1 − z times the same expression for gallium alone. -/
theorem equally_divided_aluminium_scales_step_preference (p z : ℝ) (hp : 0 < p) (hz : 0 < z) :
    2 * ((1 - z) * p + z / 2) - 1 = (1 - z) * (2 * p - 1) := by
  ring

/-- With equally divided aluminium, the rate constant for the decay of a deviation from the steady widths is 2s(1 − z)(p + q − 1), which is 1 − z times its value for gallium alone at the same total flux. -/
theorem equally_divided_aluminium_scales_relaxation_rate (p q s z : ℝ) (hp : 0 < p) (hq : 0 < q) (hs : 0 < s) (hz : 0 < z) :
    2 * s * ((1 - z) * p + z / 2 + (1 - z) * q + z / 2 - 1) = 2 * s * (1 - z) * (p + q - 1) := by
  ring

end TerraceWidthsOnASteppedAlgan
